import Mathlib

/-!
# Algebraic steps in the self-energy part of the Lamb shift at order α(Zα)⁵

An S-state electron bound to a static point nucleus of charge number Z has a one-loop shift containing (α/π)(Zα)⁵A₅₀/n³ (ħ=c=m=1, Zα≪1, principal quantum number n). In the theorems, x is the fine-structure constant α, w the virtual photon's energy, and q the magnitude of the electron's momentum.

The following is taken as given. The self-energy part of A₅₀ is a photon-energy integral of

G = −8/(3M⁶) + (4−5w−w²)/(wM⁴) − 2(1−w+w³)/(w²M²) + logarithmic and rational terms.

Just above the cut 0<w<2, put w=1−cos φ, b=sin φ and M=b−iw. Then Im M⁻²ʲ = sin(jφ)/(2w)ʲ, with sin 2φ = 2b(1−w) and sin 3φ = b(3−8w+4w²).

For (Zα)²≪w≪1, Bethe's nonrelativistic self-energy is evaluated with weight −2αw/(3π), energy denominator q²/2+w, momentum-space wave function 8πZαψ(0)/q⁴, and density at the nucleus |ψ(0)|²=(Zα)³/(πn³).
-/

open Real

namespace AlgebraicStepsInTheSelfEnergy

/-- For α = x > 0, the constant factors in the self-energy part of A₅₀ multiply to 1. They are the normalisation 8/α, the squared charge 4πα, and the factors 1/(2π), 1/(4π) and π/4 from the integrals over photon energy, photon momentum and electron momentum. -/
theorem self_energy_constant_factors_multiply_to_one (x : ℝ) (hx : 0 < x) :
    8 / x * (4 * π * x) / (2 * π) / (4 * π) * (π / 4) = 1 := by
  field_simp
  ring

/-- For w > 0, the expression −(8/3)(3−8w+4w²)/(2w)³, which on the cut is the imaginary part of the M⁻⁶ term of G divided by b, equals −1/w³ + 8/(3w²) − 4/(3w). -/
theorem inverse_sixth_power_term_on_cut_expansion (w : ℝ) (hw : 0 < w) :
    (-8) / 3 * (3 - 8 * w + 4 * w ^ 2) / (2 * w) ^ 3 = (-1) / w ^ 3 + 8 / (3 * w ^ 2) - 4 / (3 * w) := by
  field_simp
  ring

/-- For w > 0, the expression ((4−5w−w²)/w)·2(1−w)/(2w)², which on the cut is the imaginary part of the M⁻⁴ term of G divided by b, equals 2/w³ − 9/(2w²) + 2/w + 1/2. -/
theorem inverse_fourth_power_term_on_cut_expansion (w : ℝ) (hw : 0 < w) :
    (4 - 5 * w - w ^ 2) / w * 2 * (1 - w) / (2 * w) ^ 2 = 2 / w ^ 3 - 9 / (2 * w ^ 2) + 2 / w + 1 / 2 := by
  field_simp
  ring

/-- For w > 0, the expression −2(1−w+w³)/(w²·2w), which on the cut is the imaginary part of the M⁻² term of G divided by b, equals −1/w³ + 1/w² − 1. -/
theorem inverse_square_term_on_cut_expansion (w : ℝ) (hw : 0 < w) :
    (-2) * (1 - w + w ^ 3) / w ^ 2 / (2 * w) = (-1) / w ^ 3 + 1 / w ^ 2 - 1 := by
  field_simp
  ring

/-- For w > 0 and q > 0, the product of Bethe's weight, the radial momentum measure, the squared momentum and the squared wave function, divided by the energy denominator, equals −128w/(3π) times 1/(q⁴(q²+2w)), in units of (α/π)(Zα)⁵/n³. -/
theorem bethe_integrand_at_high_momentum_simplifies (w q : ℝ) (hw : 0 < w) (hq : 0 < q) :
    (-2) / 3 * w * (4 * π / (2 * π) ^ 3) * (8 * π) ^ 2 / π * q ^ 4 / q ^ 8 / (q ^ 2 / 2 + w) = (-128) * w / (3 * π) / (q ^ 4 * (q ^ 2 + 2 * w)) := by
  field_simp
  ring

end AlgebraicStepsInTheSelfEnergy
